import Mathlib

/-!
# Grain-boundary barriers and thermally activated current in a polycrystalline channel

A polycrystalline semiconductor channel is a row of identical grains of length sL, separated by plane boundaries with sQ electron traps per unit area. A uniform positive background is balanced by an equal average density of electrons, trapped and free together. Filled traps are negative and deplete the adjoining grain layers, which creates a potential barrier at each boundary. The permittivity of the grains is se and the elementary charge is sq. At the electron density sQ/sL, the electrons just suffice to fill all traps.

With full traps and a small applied voltage, electrons cross the barriers classically and without collisions, from a Maxwell–Boltzmann distribution. The current then depends on the absolute temperature th through the factor exp(−B/th)/√th. Here B is the barrier energy (sq times the barrier potential) divided by the Boltzmann constant, and it is independent of temperature.
-/

open Real

namespace GrainBoundaryBarriersAndThermallyActivated

/-- At the electron density sQ/sL, the barrier formula for fully depleted grains gives the potential sq·sQ·sL/(8·se). -/
theorem fully_depleted_barrier_at_crossover_density (sL sQ se sq : ℝ) (hsL : 0 < sL) (hsQ : 0 < sQ) (hse : 0 < se) (hsq : 0 < sq) :
    sq * (sQ / sL) * sL ^ 2 / (8 * se) = sq * sQ * sL / (8 * se) := by
  field_simp

/-- At the electron density sQ/sL, the barrier formula for completely filled traps gives the potential sq·sQ·sL/(8·se). -/
theorem filled_trap_barrier_at_crossover_density (sL sQ se sq : ℝ) (hsL : 0 < sL) (hsQ : 0 < sQ) (hse : 0 < se) (hsq : 0 < sq) :
    sq * sQ ^ 2 / (8 * se * (sQ / sL)) = sq * sQ * sL / (8 * se) := by
  field_simp

/-- For the temperature-dependent factor of the current, the derivative of its logarithm with respect to th, multiplied by th, is B/th − 1/2. -/
theorem log_log_temperature_slope_of_current_factor (th B : ℝ) (hth : 0 < th) (hB : 0 < B) :
    th * deriv (fun th ↦ log (exp ((-B) / th) / √th)) th = B / th - 1 / 2 := by
  have hder : HasDerivAt (fun th ↦ log (exp ((-B) / th) / √th)) _ th :=
    (((hasDerivAt_const _ (-B)).fun_div (hasDerivAt_id' _) (by positivity)).exp.fun_div ((hasDerivAt_id' _).sqrt (by positivity)) (by positivity)).log (by positivity)
  rw [hder.deriv]
  field_simp
  rw [Real.sq_sqrt (by positivity)]
  ring

end GrainBoundaryBarriersAndThermallyActivated
